import Mathlib

/-!
# Planar channelling between {110} planes of a zinc-blende crystal

An ion of atomic number Z₁ moves between two neighbouring {110} planes of a zinc-blende crystal, whose sites all have the mean atomic number Z₂. The cubic cell has edge x and holds 8 atoms, and the plane spacing is x/(2√2), also written D. Each plane acts as a uniform sheet of atoms with Lindhard's standard ion–atom potential K·(1/s − 1/√(s² + b²)), where s is the ion–atom distance, K = Z₁Z₂e²/(4πε₀), and b is √3 times the Thomas–Fermi screening radius. The ion is at distance y from one plane and D − y from the other. Its potential energy in the field of both planes, divided by 2πK times the areal density of atoms in a plane, is √(y² + b²) + √((D − y)² + b²) up to a constant.
-/

open Real

namespace PlanarChannellingBetweenPlanesOfA

/-- The atomic number density 8/x³ times the {110} plane spacing x/(2√2) gives the areal density 2√2/x² of a plane. -/
theorem areal_density_of_110_plane (x : ℝ) (hx : 0 < x) :
    8 / x ^ 3 * x / (2 * √2) = 2 * √2 / x ^ 2 := by
  field_simp
  rw [Real.sq_sqrt (by positivity)]
  ring

/-- The derivative of the scaled two-plane potential with respect to the distance y from one plane is y/√(y² + b²) − (D − y)/√((D − y)² + b²). -/
theorem deriv_two_plane_potential (y b D : ℝ) (hy : 0 < y) (hb : 0 < b) (hD : 0 < D) (hne : √((D - y) ^ 2 + b ^ 2) ≠ 0) :
    deriv (fun y ↦ √(y ^ 2 + b ^ 2) + √((D - y) ^ 2 + b ^ 2)) y = y / √(y ^ 2 + b ^ 2) - (D - y) / √((D - y) ^ 2 + b ^ 2) := by
  have hder : HasDerivAt (fun y ↦ √(y ^ 2 + b ^ 2) + √((D - y) ^ 2 + b ^ 2)) _ y :=
    ((((hasDerivAt_id' _).fun_pow 2).add_const (b ^ 2)).sqrt (by positivity)).fun_add (((((hasDerivAt_id' _).const_sub D).fun_pow 2).add_const (b ^ 2)).sqrt (by positivity))
  rw [hder.deriv]
  ring

end PlanarChannellingBetweenPlanesOfA
